import Mathlib

/-!
# Permittivity of a slab from a slab–vacuum supercell

A dielectric slab of thickness ts and relative permittivity es repeats along its surface normal with period cs, with vacuum between neighbouring slabs. The response is linear and there is no free charge. The slab is uniform with sharp faces, except in the last theorem, where the surfaces have their own response.

The supercell permittivity is the mean displacement field D divided by ε₀ times the mean field. It is called scsym for a field along the normal and ss for a field in the plane of the slab. The variable us is the thickness assigned to the slab when its permittivity is calculated from the supercell response.

Along the normal, the induced dipole moment per area divided by D is the length (1 − 1/es)·ts for the uniform slab. With surface response it is (1 − 1/es)·ts + bs, where the surface length bs does not depend on ts.
-/

open Real

namespace PermittivityOfASlabFromA

/-- For a field along the normal, the permittivity calculated from a fixed supercell response changes with the assigned thickness at the rate −es·(es − 1)/ts, taken at the true thickness. -/
theorem deriv_normal_permittivity_wrt_assigned_thickness (ts es : ℝ) (hts : 0 < ts) (hes : 0 < es) (hne : ts - (1 - 1 / es) * ts ≠ 0) :
    deriv (fun us ↦ us / (us - (1 - 1 / es) * ts)) ts = (-es) * (es - 1) / ts := by
  have hder : HasDerivAt (fun us ↦ us / (us - (1 - 1 / es) * ts)) _ ts :=
    (hasDerivAt_id' _).fun_div ((hasDerivAt_id' _).sub_const ((1 - 1 / es) * ts)) (by positivity)
  rw [hder.deriv]
  field_simp
  ring

/-- For a field in the plane, the permittivity calculated from a fixed supercell response changes with the assigned thickness at the rate −(es − 1)/ts, taken at the true thickness. -/
theorem deriv_in_plane_permittivity_wrt_assigned_thickness (ts es : ℝ) (hts : 0 < ts) (hes : 0 < es) :
    deriv (fun us ↦ 1 + (es - 1) * ts / us) ts = (-(es - 1)) / ts := by
  have hder : HasDerivAt (fun us ↦ 1 + (es - 1) * ts / us) _ ts :=
    ((hasDerivAt_const _ ((es - 1) * ts)).fun_div (hasDerivAt_id' _) (by positivity)).const_add 1
  rw [hder.deriv]
  field_simp
  ring

/-- The slab permittivity calculated from the in-plane supercell permittivity ss changes with ss at the rate cs/ts, at fixed thickness and period. -/
theorem deriv_in_plane_permittivity_wrt_supercell_permittivity (ts cs ss : ℝ) (hts : 0 < ts) (hcs : 0 < cs) (hss : 0 < ss) :
    deriv (fun ss ↦ 1 + cs * (ss - 1) / ts) ss = cs / ts := by
  have hder : HasDerivAt (fun ss ↦ 1 + cs * (ss - 1) / ts) _ ss :=
    ((((hasDerivAt_id' _).sub_const 1).const_mul cs).div_const ts).const_add 1
  rw [hder.deriv]
  ring

/-- In an external sawtooth field E_ext along the normal without dipole correction, the induced dipole per area divided by ε₀·E_ext changes with the slab thickness at the rate (1 − 1/es)·scsym², at fixed period. -/
theorem deriv_uncorrected_sawtooth_dipole_wrt_thickness (ts cs es scsym : ℝ) (hts : 0 < ts) (hcs : 0 < cs) (hes : 0 < es)
    (hne : ts / es + cs - ts ≠ 0) (hne1 : 1 - (1 - 1 / es) * ts / cs ≠ 0)
    (escsym : scsym = cs / (ts / es + cs - ts)) :
    deriv (fun ts ↦ (1 - 1 / es) * ts / (1 - (1 - 1 / es) * ts / cs)) ts = (1 - 1 / es) * scsym ^ 2 := by
  subst escsym
  have hder : HasDerivAt (fun ts ↦ (1 - 1 / es) * ts / (1 - (1 - 1 / es) * ts / cs)) _ ts :=
    ((hasDerivAt_id' _).const_mul (1 - 1 / es)).fun_div ((((hasDerivAt_id' _).const_mul (1 - 1 / es)).div_const cs).const_sub 1) hne1
  rw [hder.deriv]
  field_simp
  ring

/-- If the uniform-slab formula for the normal direction is applied to a single slab with positive surface length bs, the permittivity it gives differs from es by es²·bs/(ts − es·bs). -/
theorem single_slab_normal_permittivity_error (ts es bs : ℝ) (hts : 0 < ts) (hes : 0 < es) (hbs : 0 < bs) (hne : 1 / es - bs / ts ≠ 0)
    (hne1 : ts - es * bs ≠ 0) :
    1 / (1 / es - bs / ts) - es = es ^ 2 * bs / (ts - es * bs) := by
  field_simp
  ring

end PermittivityOfASlabFromA
